import Mathlib

/-!
# Adiabatic Temperature Change and Susceptibility of a Model Ferroelectric

A uniaxial, single-domain ferroelectric at fixed strain has one classical harmonic mode per cell, with frequency proportional to exp(a·p²/(2g)), where p is the polarisation. The free energy per volume at temperature T is g·T·ln(ħω₀/(kB·T)) + a(T − tc)p²/2 + b·p⁴/4, where ω₀ is the mode frequency at p = 0. Here tc is the transition temperature, and g is Boltzmann's constant divided by the cell volume, which is also the heat capacity per volume at constant polarisation. At constant entropy, the ratio of mode frequency to temperature stays fixed. In the first theorem, t is the temperature at the starting polarisation p0; in the second, t is the variable temperature. The inverse adiabatic susceptibility is the derivative of the electric field with respect to p at constant entropy. At zero field it is a(t − tc) above tc and 2a(tc − t)(1 + a²t/(2bg)) below.
-/

open Real

namespace AdiabaticTemperatureChangeAndSusceptibilityOf

/-- When the polarisation changes at constant entropy from the starting value p0, the derivative of the temperature with respect to polarisation at p0 is a·t·p0/g. -/
theorem deriv_adiabatic_temperature_wrt_polarisation (a g t p0 : ℝ) (ha : 0 < a) (hg : 0 < g) (ht : 0 < t) (hp0 : 0 < p0) :
    deriv (fun p ↦ t * exp (a * (p ^ 2 - p0 ^ 2) / (2 * g))) p0 = a * t * p0 / g := by
  have hder : HasDerivAt (fun p ↦ t * exp (a * (p ^ 2 - p0 ^ 2) / (2 * g))) _ p0 :=
    (((((hasDerivAt_id' _).fun_pow 2).sub_const (p0 ^ 2)).const_mul a).div_const (2 * g)).exp.const_mul t
  rw [hder.deriv]
  simp
  ring

/-- At tc, the zero-field expression for the inverse adiabatic susceptibility below the transition has a temperature slope whose negative, divided by the slope a found above the transition, equals 2(1 + a²·tc/(2bg)). -/
theorem adiabatic_inverse_susceptibility_slope_ratio_at_tc (a b g tc : ℝ) (ha : 0 < a) (hb : 0 < b) (hg : 0 < g) (htc : 0 < tc) :
    (-deriv (fun t ↦ 2 * a * (tc - t) * (1 + a ^ 2 * t / (2 * b * g))) tc) / a = 2 * (1 + a ^ 2 * tc / (2 * b * g)) := by
  have hder : HasDerivAt (fun t ↦ 2 * a * (tc - t) * (1 + a ^ 2 * t / (2 * b * g))) _ tc :=
    (((hasDerivAt_id' _).const_sub tc).const_mul (2 * a)).fun_mul ((((hasDerivAt_id' _).const_mul (a ^ 2)).div_const (2 * b * g)).const_add 1)
  rw [hder.deriv]
  field_simp
  ring

end AdiabaticTemperatureChangeAndSusceptibilityOf
